import Mathlib

/-!
# Expansion and Fresnel transmission of a prism beam expander

A collimated, p-polarised beam enters a lossless, nonmagnetic prism obliquely through an uncoated face and leaves it at normal incidence, which widens the beam in the plane of incidence. The surrounding medium has refractive index 1. Here n is the refractive index of the prism, and m is its expansion, the ratio of outgoing to incoming beam width in the plane of incidence.

At the entrance face, both angles are measured from the normal. The squared sine of the angle of incidence is n²(m² − 1)/(n²m² − 1), and that of the angle of refraction is (m² − 1)/(n²m² − 1). The ratio of reflected to incident magnetic amplitude is (n − m)/(n + m), and the transmitted fraction of the power is 4nm/(n + m)².
-/

open Real

namespace ExpansionAndFresnelTransmissionOfA

/-- With the given squared sines of the two angles, the squared cosine of the angle of refraction divided by that of the angle of incidence equals the squared expansion m². -/
theorem cos_sq_ratio_eq_expansion_sq (m n : ℝ) (hm : 0 < m) (hn : 0 < n)
    (hne : 1 - n ^ 2 * (m ^ 2 - 1) / (n ^ 2 * m ^ 2 - 1) ≠ 0) (hne1 : n ^ 2 * m ^ 2 - 1 ≠ 0) :
    (1 - (m ^ 2 - 1) / (n ^ 2 * m ^ 2 - 1)) / (1 - n ^ 2 * (m ^ 2 - 1) / (n ^ 2 * m ^ 2 - 1)) = m ^ 2 := by
  grind

/-- One minus the reflected power fraction ((n − m)/(n + m))² equals the transmitted power fraction 4nm/(n + m)² of the entrance face. -/
theorem one_sub_reflectance_eq_transmittance (m n : ℝ) (hm : 0 < m) (hn : 0 < n) :
    1 - ((n - m) / (n + m)) ^ 2 = 4 * n * m / (n + m) ^ 2 := by
  field_simp
  ring

end ExpansionAndFresnelTransmissionOfA
